import Mathlib

/-!
# Sensitivity of a proton beam's neutralisation and radius to the measured potentials and tube radius

A steady, uniform, round beam of nonrelativistic protons, with current cur, kinetic energy en, mass ms and speed v = √(2·en/ms), runs along the axis of an infinitely long grounded tube of radius bb. Electrons cancel a uniform fraction f < 1 of its charge, and the gap to the wall is charge-free. Singly charged positive ions, born at rest throughout the beam, reach the wall without collisions. Their energy range gives the potentials pa at the beam's edge and p0 on its axis. With ep the vacuum permittivity (SI units), Gauss's law gives the unneutralised fraction and the beam radius:

1 − f = 4π·ep·v·(p0 − pa)/cur,
a = bb·exp(−pa/(2(p0 − pa))).

The theorems take these expressions as given and compute partial derivatives of their natural logarithms, which are coefficients in first-order error propagation. All variables in the theorems are positive, and p0 ≠ pa.
-/

open Real

namespace SensitivityOfAProtonBeamS

/-- The derivative of ln(1 − f) with respect to the axis potential p0 is 1/(p0 − pa). -/
theorem deriv_log_unneutralised_fraction_wrt_axis_potential (ep cur en ms p0 pa : ℝ) (hep : 0 < ep) (hcur : 0 < cur) (hen : 0 < en) (hms : 0 < ms)
    (hp0 : 0 < p0) (hpa : 0 < pa) (hne : p0 - pa ≠ 0) :
    deriv (fun p0 ↦ log (4 * π * ep * √(2 * en / ms) * (p0 - pa) / cur)) p0 = 1 / (p0 - pa) := by
  have hder : HasDerivAt (fun p0 ↦ log (4 * π * ep * √(2 * en / ms) * (p0 - pa) / cur)) _ p0 :=
    ((((hasDerivAt_id' _).sub_const pa).const_mul (4 * π * ep * √(2 * en / ms))).div_const cur).log (by positivity)
  rw [hder.deriv]
  field_simp

/-- The derivative of ln(1 − f) with respect to the edge potential pa is −1/(p0 − pa). -/
theorem deriv_log_unneutralised_fraction_wrt_edge_potential (ep cur en ms p0 pa : ℝ) (hep : 0 < ep) (hcur : 0 < cur) (hen : 0 < en) (hms : 0 < ms)
    (hp0 : 0 < p0) (hpa : 0 < pa) (hne : p0 - pa ≠ 0) :
    deriv (fun pa ↦ log (4 * π * ep * √(2 * en / ms) * (p0 - pa) / cur)) pa = (-1) / (p0 - pa) := by
  have hder : HasDerivAt (fun pa ↦ log (4 * π * ep * √(2 * en / ms) * (p0 - pa) / cur)) _ pa :=
    ((((hasDerivAt_id' _).const_sub p0).const_mul (4 * π * ep * √(2 * en / ms))).div_const cur).log (by positivity)
  rw [hder.deriv]
  field_simp

/-- At fixed axis and edge potentials, the derivative of the logarithm of the inferred beam radius a with respect to the tube radius bb is 1/bb. -/
theorem deriv_log_beam_radius_wrt_tube_radius (bb p0 pa : ℝ) (hbb : 0 < bb) (hp0 : 0 < p0) (hpa : 0 < pa) (hne : 2 * (p0 - pa) ≠ 0) :
    deriv (fun bb ↦ log (bb * exp ((-pa) / (2 * (p0 - pa))))) bb = 1 / bb := by
  have hder : HasDerivAt (fun bb ↦ log (bb * exp ((-pa) / (2 * (p0 - pa))))) _ bb :=
    ((hasDerivAt_id' _).mul_const (exp ((-pa) / (2 * (p0 - pa))))).log (by positivity)
  rw [hder.deriv]
  field_simp

/-- The derivative of the logarithm of the inferred beam radius a with respect to the axis potential p0 is pa/(2(p0 − pa)²). -/
theorem deriv_log_beam_radius_wrt_axis_potential (bb p0 pa : ℝ) (hbb : 0 < bb) (hp0 : 0 < p0) (hpa : 0 < pa) (hne : 2 * (p0 - pa) ≠ 0)
    (hne1 : 2 * (p0 - pa) ^ 2 ≠ 0) :
    deriv (fun p0 ↦ log (bb * exp ((-pa) / (2 * (p0 - pa))))) p0 = pa / (2 * (p0 - pa) ^ 2) := by
  have hder : HasDerivAt (fun p0 ↦ log (bb * exp ((-pa) / (2 * (p0 - pa))))) _ p0 :=
    (((hasDerivAt_const _ (-pa)).fun_div (((hasDerivAt_id' _).sub_const pa).const_mul 2) hne).exp.const_mul bb).log (by positivity)
  rw [hder.deriv]
  field_simp
  ring

/-- The derivative of the logarithm of the inferred beam radius a with respect to the edge potential pa is −p0/(2(p0 − pa)²). -/
theorem deriv_log_beam_radius_wrt_edge_potential (bb p0 pa : ℝ) (hbb : 0 < bb) (hp0 : 0 < p0) (hpa : 0 < pa) (hne : 2 * (p0 - pa) ≠ 0)
    (hne1 : 2 * (p0 - pa) ^ 2 ≠ 0) :
    deriv (fun pa ↦ log (bb * exp ((-pa) / (2 * (p0 - pa))))) pa = (-p0) / (2 * (p0 - pa) ^ 2) := by
  have hder : HasDerivAt (fun pa ↦ log (bb * exp ((-pa) / (2 * (p0 - pa))))) _ pa :=
    (((hasDerivAt_id' _).fun_neg.fun_div (((hasDerivAt_id' _).const_sub p0).const_mul 2) hne).exp.const_mul bb).log (by positivity)
  rw [hder.deriv]
  field_simp
  ring

end SensitivityOfAProtonBeamS
